import Mathlib

/-!
# Hashin–Shtrikman shear bounds for a random cubic polycrystal

A polycrystal consists of perfectly bonded, linearly elastic cubic grains with uniformly random orientations, independent between grains. The probability that two points share a grain depends only on their distance. Each grain has bulk modulus k and shear moduli a1 = (C₁₁ − C₁₂)/2 and a2 = C₄₄. An isotropic reference medium has bulk modulus k and shear modulus g0. In it, a ball with uniform traceless polarisation τ (a stress added to the elastic stress) has the strain −be·τ. Kelvin's displacement at distance r from a unit point force is [2δᵢⱼ/r − kap ∂ᵢ∂ⱼr]/(8π g0). The modulus z0, fixed by k and g0, is added to a1 and a2 in the weighted harmonic mean that gives B0 + z0. B0 is a lower bound on the effective shear modulus for g0 = min(a1, a2) and an upper bound for g0 = max(a1, a2).
-/

open Real

namespace HashinShtrikmanShearBoundsForA

/-- The coefficient be, which relates the strain of a polarised ball to its polarisation, equals 1/(2(g0 + z0)). -/
theorem polarised_ball_coefficient_eq_inv_two_mul_g0_add_z0 (k g0 be z0 : ℝ) (hk : 0 < k) (hg0 : 0 < g0)
    (ebe : be = 3 * (k + 2 * g0) / (5 * g0 * (3 * k + 4 * g0)))
    (ez0 : z0 = g0 * (9 * k + 8 * g0) / (6 * (k + 2 * g0))) :
    be = 1 / (2 * (g0 + z0)) := by
  subst ez0 ebe
  field_simp
  ring

/-- The coefficient (5 − 2 kap)/(15 g0), found for the displacement inside the ball from Kelvin's solution, equals be. -/
theorem kelvin_displacement_coefficient_eq_polarised_ball_coefficient (k g0 be kap : ℝ) (hk : 0 < k) (hg0 : 0 < g0)
    (ebe : be = 3 * (k + 2 * g0) / (5 * g0 * (3 * k + 4 * g0)))
    (ekap : kap = (3 * k + g0) / (3 * k + 4 * g0)) :
    (5 - 2 * kap) / (15 * g0) = be := by
  subst ekap ebe
  field_simp
  ring

/-- B0 equals the Voigt average (2 a1 + 3 a2)/5 minus a term proportional to (a2 − a1)² whose denominator contains z0. -/
theorem shear_bound_eq_voigt_average_sub_anisotropy_term (k g0 a1 a2 z0 B0 : ℝ) (hk : 0 < k) (hg0 : 0 < g0) (ha1 : 0 < a1) (ha2 : 0 < a2)
    (ez0 : z0 = g0 * (9 * k + 8 * g0) / (6 * (k + 2 * g0)))
    (eB0 : B0 = 1 / (2 / 5 / (a1 + z0) + 3 / 5 / (a2 + z0)) - z0) :
    B0 = (2 * a1 + 3 * a2) / 5 - 6 / 25 * (a2 - a1) ^ 2 / ((3 * a1 + 2 * a2) / 5 + z0) := by
  subst eB0 ez0
  field_simp
  ring

/-- The polynomial obtained by clearing fractions in the self-consistency condition B0 = g0 is five times the cubic 8 g0³ + (9k + 4 a1) g0² − 3 a2 (k + 4 a1) g0 − 6 k a1 a2. -/
theorem cleared_self_consistency_polynomial_eq_five_mul_cubic (k g0 a1 a2 : ℝ) (hk : 0 < k) (hg0 : 0 < g0) (ha1 : 0 < a1) (ha2 : 0 < a2) :
    6 * (k + 2 * g0) * (g0 * (3 * a1 + 2 * a2) - 5 * a1 * a2) + g0 * (9 * k + 8 * g0) * (5 * g0 - 2 * a1 - 3 * a2) = 5 * (8 * g0 ^ 3 + (9 * k + 4 * a1) * g0 ^ 2 - 3 * a2 * (k + 4 * a1) * g0 - 6 * k * a1 * a2) := by
  ring

end HashinShtrikmanShearBoundsForA
